import Mathlib

/-!
# Coulomb capture of mobile metal ions by acceptors and the pairing kinetics

Dilute mobile metal ions (charge +q, diffusion coefficient Dm) drift and diffuse to fixed acceptors (charge −q) under unscreened Coulomb attraction. The acceptors are independent steady sinks that bind ions on contact. Here r is the distance from an acceptor, a the contact radius, rc = q²/(4πεkT) the capture radius (ε permittivity, kT thermal energy), and −rc/r the potential energy divided by kT. The ion concentration is proportional to n(r) = 1 − exp(rc/r − rc/a).

In the rate equations, t is time, ka the capture coefficient, Nt the total metal concentration, Nc the total acceptor concentration, Dl the acceptor excess Nc − Nt, and gd the dissociation rate of a pair.

For strong attraction, Nt ≪ Nc and no dissociation, the pairing time is εkT/(q²·Dm·Nc). With b = 1/kT, migration energy Em, Dm ∝ exp(−Em·b) and temperature-independent ε and Nc, it is proportional to exp(Em·b)/b.
-/

open Real

namespace CoulombCaptureOfMobileMetalIons

/-- For the unnormalized profile n(r) = 1 − exp(rc/r − rc/a) in the Coulomb potential, the inward diffusion plus drift current through a sphere of radius r equals 4π·Dm·rc, independent of r. -/
theorem inward_current_independent_of_radius (r rc a Dm : ℝ) (hr : 0 < r) (hrc : 0 < rc) (ha : 0 < a) (hDm : 0 < Dm) :
    4 * π * r ^ 2 * Dm * (deriv (fun r ↦ 1 - exp (rc / r - rc / a)) r + (1 - exp (rc / r - rc / a)) * deriv (fun r ↦ (-rc) / r) r) = 4 * π * Dm * rc := by
  have hder1 : HasDerivAt (fun r ↦ 1 - exp (rc / r - rc / a)) _ r :=
    (((hasDerivAt_const _ rc).fun_div (hasDerivAt_id' _) (by positivity)).sub_const (rc / a)).exp.const_sub 1
  have hder2 : HasDerivAt (fun r ↦ (-rc) / r) _ r :=
    (hasDerivAt_const _ (-rc)).fun_div (hasDerivAt_id' _) (by positivity)
  rw [hder1.deriv, hder2.deriv]
  field_simp
  ring

/-- For the profile n(r), the ratio r²·n′(r)/rc of the diffusion current 4π·r²·Dm·n′(r) to the total inward current 4π·Dm·rc equals exp(rc/r − rc/a). -/
theorem diffusive_share_of_capture_current (r rc a : ℝ) (hr : 0 < r) (hrc : 0 < rc) (ha : 0 < a) :
    r ^ 2 * deriv (fun r ↦ 1 - exp (rc / r - rc / a)) r / rc = exp (rc / r - rc / a) := by
  have hder : HasDerivAt (fun r ↦ 1 - exp (rc / r - rc / a)) _ r :=
    (((hasDerivAt_const _ rc).fun_div (hasDerivAt_id' _) (by positivity)).sub_const (rc / a)).exp.const_sub 1
  rw [hder.deriv]
  field_simp
  ring

/-- The free metal concentration N(t) = Nt·Dl/((Dl + Nt)·exp(ka·Dl·t) − Nt) satisfies the pairing rate equation without dissociation, dN/dt = −ka·N·(Dl + N), at times t > 0 where its denominator is nonzero. -/
theorem free_metal_concentration_solves_pairing_rate_equation (t ka Nt Dl : ℝ) (ht : 0 < t) (hka : 0 < ka) (hNt : 0 < Nt) (hDl : 0 < Dl)
    (hne : (Dl + Nt) * exp (ka * Dl * t) - Nt ≠ 0) :
    deriv (fun t ↦ Nt * Dl / ((Dl + Nt) * exp (ka * Dl * t) - Nt)) t = (-ka) * (Nt * Dl / ((Dl + Nt) * exp (ka * Dl * t) - Nt)) * (Dl + Nt * Dl / ((Dl + Nt) * exp (ka * Dl * t) - Nt)) := by
  have hder : HasDerivAt (fun t ↦ Nt * Dl / ((Dl + Nt) * exp (ka * Dl * t) - Nt)) _ t :=
    (hasDerivAt_const _ (Nt * Dl)).fun_div ((((hasDerivAt_id' _).const_mul (ka * Dl)).exp.const_mul (Dl + Nt)).sub_const Nt) hne
  rw [hder.deriv]
  grind

/-- The free metal fraction f(t) = (gd + ka·Nc·exp(−(ka·Nc + gd)·t))/(ka·Nc + gd) satisfies df/dt = gd − (ka·Nc + gd)·f for t > 0. This is the rate equation for pairing with dissociation at a large excess of acceptors. -/
theorem free_fraction_solves_rate_equation_with_dissociation (t ka gd Nc : ℝ) (ht : 0 < t) (hka : 0 < ka) (hgd : 0 < gd) (hNc : 0 < Nc) :
    deriv (fun t ↦ (gd + ka * Nc * exp ((-(ka * Nc + gd)) * t)) / (ka * Nc + gd)) t = gd - (ka * Nc + gd) * (gd + ka * Nc * exp ((-(ka * Nc + gd)) * t)) / (ka * Nc + gd) := by
  have hder : HasDerivAt (fun t ↦ (gd + ka * Nc * exp ((-(ka * Nc + gd)) * t)) / (ka * Nc + gd)) _ t :=
    ((((hasDerivAt_id' _).const_mul (-(ka * Nc + gd))).exp.const_mul (ka * Nc)).const_add gd).div_const (ka * Nc + gd)
  rw [hder.deriv]
  field_simp
  ring

/-- The logarithm of exp(Em·b)/b, the temperature-dependent factor of the pairing time, has the derivative Em − 1/b with respect to b, that is, the migration energy minus kT. -/
theorem arrhenius_slope_of_pairing_time (b Em : ℝ) (hb : 0 < b) (hEm : 0 < Em) :
    deriv (fun b ↦ log (exp (Em * b) / b)) b = Em - 1 / b := by
  have hder : HasDerivAt (fun b ↦ log (exp (Em * b) / b)) _ b :=
    (((hasDerivAt_id' _).const_mul Em).exp.fun_div (hasDerivAt_id' _) (by positivity)).log (by positivity)
  rw [hder.deriv]
  field_simp

end CoulombCaptureOfMobileMetalIons
